import Mathlib

/-!
# Heat capacity from kinetic-energy fluctuations at constant energy, and a model of superionic CaF₂

Classical atoms in a fixed volume have kinetic energy K, a sum of ff squares, and potential energy U. Boltzmann's constant is 1; th is the temperature, ck = ff/2 and cu are the kinetic and potential heat capacities, and C = ck+cu. The leading-order Lebowitz–Percus–Verlet formula is assumed: an observable A's constant-energy variance is its canonical variance (th²·ck for K, th²·cu for U) minus th²(d⟨A⟩/dth)²/C. A constant-energy run estimates C as ck/(1−rr), with fluctuation ratio rr = (ff/2)(⟨K²⟩/⟨K⟩²−1). A harmonic crystal has C = ff and, at constant energy, ⟨K²⟩/⟨K⟩² = (ff+2)/(ff+1).

In a model of superionic CaF₂, each of nn fluoride ions can independently leave its site, with energy cost en and statistical weight exp(ss), leaving the harmonic frequencies unchanged. The partition function is Z ∝ th^ff·(1+exp(ss−en/th))^nn, and the displaced fraction is p = 1/(1+exp(en/th−ss)).
-/

open Real

namespace HeatCapacityFromKineticEnergyFluctuations

/-- The Lebowitz–Percus–Verlet expression for the variance of the kinetic energy at constant energy simplifies to th²·ck·cu/C. -/
theorem lpv_kinetic_energy_variance (th ck cu : ℝ) (hth : 0 < th) (hck : 0 < ck) (hcu : 0 < cu) :
    th ^ 2 * ck - th ^ 2 * ck ^ 2 / (ck + cu) = th ^ 2 * ck * cu / (ck + cu) := by
  field_simp
  ring

/-- The Lebowitz–Percus–Verlet expression for the variance of the potential energy at constant energy simplifies to th²·ck·cu/C, the same value as for the kinetic energy. -/
theorem lpv_potential_energy_variance (th ck cu : ℝ) (hth : 0 < th) (hck : 0 < ck) (hcu : 0 < cu) :
    th ^ 2 * cu - th ^ 2 * cu ^ 2 / (ck + cu) = th ^ 2 * ck * cu / (ck + cu) := by
  field_simp
  ring

/-- With the harmonic crystal's moment ratio ⟨K²⟩/⟨K⟩² = (ff+2)/(ff+1), the fluctuation ratio equals ff/(2(ff+1)). -/
theorem harmonic_crystal_fluctuation_ratio (ff : ℝ) (hff : 0 < ff) :
    ff / 2 * ((ff + 2) / (ff + 1) - 1) = ff / (2 * (ff + 1)) := by
  field_simp
  ring

/-- With ck = ff/2 and the harmonic crystal's fluctuation ratio, the heat-capacity estimate ck/(1−rr) equals ff(ff+1)/(ff+2). -/
theorem harmonic_crystal_heat_capacity_estimate (ff : ℝ) (hff : 0 < ff) (hne : 1 - ff / (2 * (ff + 1)) ≠ 0) :
    ff / 2 / (1 - ff / (2 * (ff + 1))) = ff * (ff + 1) / (ff + 2) := by
  grind

/-- The harmonic crystal's heat-capacity estimate minus the equipartition value ff equals −ff/(ff+2). -/
theorem harmonic_crystal_estimate_minus_equipartition_value (ff : ℝ) (hff : 0 < ff) :
    ff * (ff + 1) / (ff + 2) - ff = (-ff) / (ff + 2) := by
  field_simp
  ring

/-- The factor 1/(1−rr) in the heat-capacity estimate has the relative change rr/(1−rr) per relative change of rr, in the sense of a logarithmic derivative. -/
theorem estimate_relative_sensitivity_to_fluctuation_ratio (rr : ℝ) (hrr : 0 < rr) (hne : 1 - rr ≠ 0) :
    rr * deriv (fun rr ↦ 1 / (1 - rr)) rr * (1 - rr) = rr / (1 - rr) := by
  have hder : HasDerivAt (fun rr ↦ 1 / (1 - rr)) _ rr :=
    (hasDerivAt_const _ 1).fun_div ((hasDerivAt_id' _).const_sub 1) hne
  rw [hder.deriv]
  field_simp
  ring

/-- In the CaF₂ model, th² times the temperature derivative of the displaced fraction p equals en·exp(en/th−ss)/(1+exp(en/th−ss))², which is en·p(1−p). -/
theorem displaced_fraction_temperature_derivative (th en ss : ℝ) (hth : 0 < th) (hen : 0 < en) (hss : 0 < ss) :
    th ^ 2 * deriv (fun th ↦ 1 / (1 + exp (en / th - ss))) th = en * exp (en / th - ss) / (1 + exp (en / th - ss)) ^ 2 := by
  have hder : HasDerivAt (fun th ↦ 1 / (1 + exp (en / th - ss))) _ th :=
    (hasDerivAt_const _ 1).fun_div ((((hasDerivAt_const _ en).fun_div (hasDerivAt_id' _) (by positivity)).sub_const ss).exp.const_add 1) (by positivity)
  rw [hder.deriv]
  field_simp
  ring

/-- In the CaF₂ model, the mean energy, taken as th² times the temperature derivative of ln Z, equals ff·th + nn·en·p. -/
theorem disorder_model_mean_energy (th ff nn en ss : ℝ) (hth : 0 < th) (hff : 0 < ff) (hnn : 0 < nn) (hen : 0 < en)
    (hss : 0 < ss) :
    th ^ 2 * deriv (fun th ↦ ff * log th + nn * log (1 + exp (ss - en / th))) th = ff * th + nn * en / (1 + exp (en / th - ss)) := by
  have hder : HasDerivAt (fun th ↦ ff * log th + nn * log (1 + exp (ss - en / th))) _ th :=
    (((hasDerivAt_id' _).log (by positivity)).const_mul ff).fun_add ((((((hasDerivAt_const _ en).fun_div (hasDerivAt_id' _) (by positivity)).const_sub ss).exp.const_add 1).log (by positivity)).const_mul nn)
  rw [hder.deriv]
  simp only [Real.exp_add, Real.exp_sub, Real.exp_neg]
  field_simp
  ring

/-- In the CaF₂ model, the heat capacity, the temperature derivative of the mean energy ff·th + nn·en·p, equals ff + nn·(en/th)²·p(1−p). -/
theorem disorder_model_heat_capacity (th ff nn en ss : ℝ) (hth : 0 < th) (hff : 0 < ff) (hnn : 0 < nn) (hen : 0 < en)
    (hss : 0 < ss) :
    deriv (fun th ↦ ff * th + nn * en / (1 + exp (en / th - ss))) th = ff + nn * (en / th) ^ 2 * exp (en / th - ss) / (1 + exp (en / th - ss)) ^ 2 := by
  have hder : HasDerivAt (fun th ↦ ff * th + nn * en / (1 + exp (en / th - ss))) _ th :=
    ((hasDerivAt_id' _).const_mul ff).fun_add ((hasDerivAt_const _ (nn * en)).fun_div ((((hasDerivAt_const _ en).fun_div (hasDerivAt_id' _) (by positivity)).sub_const ss).exp.const_add 1) (by positivity))
  rw [hder.deriv]
  ring

end HeatCapacityFromKineticEnergyFluctuations
